import Mathlib

/-!
# Photon detection efficiency of a silicon avalanche diode with a surface dead layer

Light enters a silicon single-photon avalanche diode at normal incidence and passes through it once. A photon enters the silicon with probability T and is absorbed with absorption coefficient al, creating one electron–hole pair. Depths are measured from the surface: the multiplication plane lies at xm, and carriers are collected only from pairs created between x1 and x2, with x1 < xm < x2. Pairs created above xm send their electron to the plane, those below it their hole. An electron entering the plane triggers an avalanche with probability Pe, a hole with probability Ph. The photon detection efficiency in this model is good. The faulty value bad also counts pairs from the dead layer between the surface and x1, as if their electrons were collected.
-/

open Real

namespace PhotonDetectionEfficiencyOfASilicon

/-- When x2 coincides with xm, the faulty formula for the detection efficiency gives T·Pe·(1 − exp(−al·xm)). -/
theorem faulty_efficiency_without_collecting_region (al xm Pe Ph T : ℝ) (hal : 0 < al) (hxm : 0 < xm) (hPe : 0 < Pe) (hPh : 0 < Ph)
    (hT : 0 < T) :
    T * (Pe * (1 - exp ((-al) * xm)) + Ph * (exp ((-al) * xm) - exp ((-al) * xm))) = T * Pe * (1 - exp ((-al) * xm)) := by
  ring

/-- When x1 and x2 both coincide with xm, the formula that leaves out the dead layer gives zero detection efficiency. -/
theorem efficiency_zero_without_collecting_region (al xm Pe Ph T : ℝ) (hal : 0 < al) (hxm : 0 < xm) (hPe : 0 < Pe) (hPh : 0 < Ph)
    (hT : 0 < T) :
    T * (Pe * (exp ((-al) * xm) - exp ((-al) * xm)) + Ph * (exp ((-al) * xm) - exp ((-al) * xm))) = 0 := by
  ring

/-- The faulty detection efficiency minus the correct one equals T·Pe·(1 − exp(−al·x1)), the false contribution of the dead layer. -/
theorem faulty_efficiency_excess_eq_dead_layer_term (al x1 xm x2 Pe Ph T bad good : ℝ) (hal : 0 < al) (hx1 : 0 < x1) (hxm : 0 < xm)
    (hx2 : 0 < x2) (hPe : 0 < Pe) (hPh : 0 < Ph) (hT : 0 < T)
    (ebad : bad = T * (Pe * (1 - exp ((-al) * xm)) + Ph * (exp ((-al) * xm) - exp ((-al) * x2))))
    (egood : good = T * (Pe * (exp ((-al) * x1) - exp ((-al) * xm)) + Ph * (exp ((-al) * xm) - exp ((-al) * x2)))) :
    bad - good = T * Pe * (1 - exp ((-al) * x1)) := by
  subst egood ebad
  ring

end PhotonDetectionEfficiencyOfASilicon
